import Mathlib

/-!
# Dill equations for resist exposure: derivative identities for local dose and intensity

Light enters a resist film at depth z = 0 and travels without reflection or scattering. The intensity I and the unconverted inhibitor fraction m, initially 1, obey the Dill equations ∂I/∂z = −(ka·m + kb)·I and ∂m/∂t = −C·I·m. Here ka is the bleachable absorption coefficient, kb the residual absorption coefficient and C the exposure rate constant. The variable u = −ln m is C times the dose that has reached depth z, and x is its surface value. With g(u) = ka·(1 − exp(−u)) + kb·u, the equations reduce to ∂u/∂z = −g(u). The depth is then the integral of 1/g from u to x, and the intensity relative to the surface is τ = g(u)/g(x). Wherever they occur below, ka, kb, u, x and z are taken positive.
-/

open Real

namespace DillEquationsForResistExposureDerivative

/-- The derivative of g with respect to u is ka·exp(−u) + kb, the local absorption coefficient at inhibitor fraction m = exp(−u). -/
theorem deriv_g_eq_local_absorption_coefficient (ka kb u : ℝ) (hka : 0 < ka) (hkb : 0 < kb) (hu : 0 < u) :
    deriv (fun u ↦ ka * (1 - exp (-u)) + kb * u) u = ka * exp (-u) + kb := by
  have hder : HasDerivAt (fun u ↦ ka * (1 - exp (-u)) + kb * u) _ u :=
    (((hasDerivAt_id' _).fun_neg.exp.const_sub 1).const_mul ka).fun_add ((hasDerivAt_id' _).const_mul kb)
  rw [hder.deriv]
  ring

/-- At m = exp(−u), the depth integrand 1/(m·(ka·(1 − m) − kb·ln m)) multiplied by dm/du equals −1/g(u), provided the denominators are nonzero. -/
theorem depth_integrand_change_of_variable (ka kb u : ℝ) (hka : 0 < ka) (hkb : 0 < kb) (hu : 0 < u)
    (hne : exp (-u) * (ka * (1 - exp (-u)) - kb * log (exp (-u))) ≠ 0)
    (hne1 : ka * (1 - exp (-u)) + kb * u ≠ 0) :
    1 / (exp (-u) * (ka * (1 - exp (-u)) - kb * log (exp (-u)))) * deriv (fun u ↦ exp (-u)) u = (-1) / (ka * (1 - exp (-u)) + kb * u) := by
  have hder : HasDerivAt (fun u ↦ exp (-u)) _ u :=
    (hasDerivAt_id' _).fun_neg.exp
  rw [hder.deriv]
  simp
  ring

/-- The profile u = x·exp(−kb·z) satisfies ∂u/∂z = −kb·u, the equation for the scaled local dose when there is residual absorption alone. -/
theorem dose_profile_solves_ode_without_bleachable_absorption (kb x z : ℝ) (hkb : 0 < kb) (hx : 0 < x) (hz : 0 < z) :
    deriv (fun z ↦ x * exp ((-kb) * z)) z = (-kb) * x * exp ((-kb) * z) := by
  have hder : HasDerivAt (fun z ↦ x * exp ((-kb) * z)) _ z :=
    ((hasDerivAt_id' _).const_mul (-kb)).exp.const_mul x
  rw [hder.deriv]
  ring

/-- The profile u = ln(1 + (exp(x) − 1)·exp(−ka·z)) satisfies ∂u/∂z = −ka·(1 − m), where m = 1/(1 + (exp(x) − 1)·exp(−ka·z)) and the denominator is assumed nonzero. This is the equation for the scaled local dose when there is bleachable absorption alone. -/
theorem dose_profile_solves_ode_without_residual_absorption (ka x z : ℝ) (hka : 0 < ka) (hx : 0 < x) (hz : 0 < z)
    (hne : 1 + (exp x - 1) * exp ((-ka) * z) ≠ 0) :
    deriv (fun z ↦ log (1 + (exp x - 1) * exp ((-ka) * z))) z = (-ka) * (1 - 1 / (1 + (exp x - 1) * exp ((-ka) * z))) := by
  have hder : HasDerivAt (fun z ↦ log (1 + (exp x - 1) * exp ((-ka) * z))) _ z :=
    ((((hasDerivAt_id' _).const_mul (-ka)).exp.const_mul (exp x - 1)).const_add 1).log hne
  rw [hder.deriv]
  grind

/-- With bleachable absorption alone and m = 1/(1 + (exp(x) − 1)·exp(−ka·z)), the relative intensity τ = (1 − m)/(1 − exp(−x)) satisfies the absorption law ∂τ/∂z = −ka·m·τ, provided the denominators are nonzero. -/
theorem relative_intensity_obeys_absorption_law_without_residual_absorption (ka x z : ℝ) (hka : 0 < ka) (hx : 0 < x) (hz : 0 < z) (hne : 1 - exp (-x) ≠ 0)
    (hne1 : 1 + (exp x - 1) * exp ((-ka) * z) ≠ 0) :
    deriv (fun z ↦ (1 - 1 / (1 + (exp x - 1) * exp ((-ka) * z))) / (1 - exp (-x))) z = (-ka) * ((1 - 1 / (1 + (exp x - 1) * exp ((-ka) * z))) / (1 - exp (-x))) / (1 + (exp x - 1) * exp ((-ka) * z)) := by
  have hder : HasDerivAt (fun z ↦ (1 - 1 / (1 + (exp x - 1) * exp ((-ka) * z))) / (1 - exp (-x))) _ z :=
    (((hasDerivAt_const _ 1).fun_div ((((hasDerivAt_id' _).const_mul (-ka)).exp.const_mul (exp x - 1)).const_add 1) hne1).const_sub 1).div_const (1 - exp (-x))
  rw [hder.deriv]
  grind

end DillEquationsForResistExposureDerivative
